import Mathlib

/-!
# Dipolar coupling strength and the entropy gained on sudden field removal in a spin system

Isolated, interacting lattice spins in a field B have spectral variance σ² = C(B² + B_L²), where C sums the spins' mean-square moment components and B_L is the local field. For many spins in high-temperature equilibrium, take S/k_B = ln D − E²/(2σ²), with D the number of states, and E = −βσ², with β = 1/(k_B T). Sudden field removal leaves only the interaction energy −βCB_L².

Dipolar coupling is proportional to δ_μν − 3e_μe_ν, with e the unit vector joining two spins; its squared components enter B_L². In the first theorem x, y, u are the Cartesian components r_μ of the separation, and rsq is its squared length r².

In the second, x is the initial β, Cc is C, Lf is B_L, and Ba is the initial field.
-/

open Real

namespace DipolarCouplingStrengthAndTheEntropy

/-- For a separation vector with positive components x, y, u, the squares of the nine components of the dipolar tensor r²δ_μν − 3r_μr_ν add up to 6r⁴. -/
theorem dipolar_tensor_sum_of_squares (x y u rsq : ℝ) (hx : 0 < x) (hy : 0 < y) (hu : 0 < u)
    (ersq : rsq = x ^ 2 + y ^ 2 + u ^ 2) :
    (rsq - 3 * x ^ 2) ^ 2 + (rsq - 3 * y ^ 2) ^ 2 + (rsq - 3 * u ^ 2) ^ 2 + 2 * ((3 * x * y) ^ 2 + (3 * x * u) ^ 2 + (3 * y * u) ^ 2) = 6 * rsq ^ 2 := by
  subst ersq
  ring

/-- The entropy term −E²/(2σ²) at zero field with energy −x·Cc·Lf² exceeds its value at field Ba with energy −x·Cc·(Ba² + Lf²) by x²·Cc·Ba²/2, for positive x, Cc, Lf and Ba. -/
theorem entropy_gain_on_sudden_field_removal (x Cc Lf Ba : ℝ) (hx : 0 < x) (hCc : 0 < Cc) (hLf : 0 < Lf) (hBa : 0 < Ba)
    (hne : 2 * (Cc * (0 ^ 2 + Lf ^ 2)) ≠ 0) :
    (-((-x) * Cc * Lf ^ 2) ^ 2) / (2 * (Cc * (0 ^ 2 + Lf ^ 2))) - (-((-x) * Cc * (Ba ^ 2 + Lf ^ 2)) ^ 2) / (2 * (Cc * (Ba ^ 2 + Lf ^ 2))) = x ^ 2 * Cc * Ba ^ 2 / 2 := by
  field_simp
  ring

end DipolarCouplingStrengthAndTheEntropy
